import Mathlib

/-!
# Topping model: depolarisation of an adatom layer and the slope of the work function

Adatoms on a metal, such as K on Ni(111), form an infinite, flat triangular lattice of point dipoles normal to the surface, with areal density n. Each moment p responds linearly to the normal field E of all the others: p = q0 + 4π·e0·a·E, with E = −k·(√n)³·p/(4π·e0). Here q0 is the isolated adatom's dipole moment and a its polarisability volume, both independent of n; e0 is the vacuum permittivity; and k ≈ 8.89 is the dimensionless lattice factor (√3/2)^(3/2)·Σ(i² + ij + j²)^(−3/2), summed over integer pairs (i, j) ≠ (0, 0). The variable y stands for the depolarisation parameter k·a·(√n)³. The work function changes by Δφ = −e·n·p/e0, with e the elementary charge, so the product rule gives dΔφ/dn = −(e·q0/e0)·[1/(1 + y) − 3y/(2(1 + y)²)]. The quantities n, q0, a, k, e0 and y are positive.
-/

open Real

namespace ToppingModelDepolarisationOfAnAdatom

/-- The moment p = q0/(1 + k·a·(√n)³) satisfies the linear response equation p = q0 + 4π·e0·a·E, where E is the field of the other dipoles, each carrying that same moment. -/
theorem depolarised_moment_is_self_consistent (n q0 a k e0 : ℝ) (hn : 0 < n) (hq0 : 0 < q0) (ha : 0 < a) (hk : 0 < k) (he0 : 0 < e0) :
    q0 + 4 * π * e0 * a * ((-k) * (√n) ^ 3 * (q0 / (1 + k * a * (√n) ^ 3)) / (4 * π * e0)) = q0 / (1 + k * a * (√n) ^ 3) := by
  field_simp
  ring

/-- At positive density, the derivative of the moment per adatom with respect to the density n is −(3/2)·q0·k·a·√n/(1 + k·a·(√n)³)². -/
theorem deriv_moment_per_adatom_wrt_density (n q0 a k : ℝ) (hn : 0 < n) (hq0 : 0 < q0) (ha : 0 < a) (hk : 0 < k) :
    deriv (fun n ↦ q0 / (1 + k * a * (√n) ^ 3)) n = (-(3 / 2)) * q0 * k * a * √n / (1 + k * a * (√n) ^ 3) ^ 2 := by
  have hder : HasDerivAt (fun n ↦ q0 / (1 + k * a * (√n) ^ 3)) _ n :=
    (hasDerivAt_const _ q0).fun_div (((((hasDerivAt_id' _).sqrt (by positivity)).fun_pow 3).const_mul (k * a)).const_add 1) (by positivity)
  rw [hder.deriv]
  field_simp
  ring

/-- The density n times the derivative of the depolarisation parameter k·a·(√n)³ with respect to n equals 3/2 times that parameter. -/
theorem density_mul_deriv_depolarisation_parameter (n a k : ℝ) (hn : 0 < n) (ha : 0 < a) (hk : 0 < k) :
    n * deriv (fun n ↦ k * a * (√n) ^ 3) n = 3 / 2 * k * a * (√n) ^ 3 := by
  have hder : HasDerivAt (fun n ↦ k * a * (√n) ^ 3) _ n :=
    (((hasDerivAt_id' _).sqrt (by positivity)).fun_pow 3).const_mul (k * a)
  rw [hder.deriv]
  grind

/-- For positive y, the two terms 1/(1 + y) and −3y/(2(1 + y)²) in the bracket of the work function's slope add up to (1 − y/2)/(1 + y)². -/
theorem work_function_slope_terms_combine (y : ℝ) (hy : 0 < y) :
    1 / (1 + y) - 3 * y / (2 * (1 + y) ^ 2) = (1 - y / 2) / (1 + y) ^ 2 := by
  field_simp
  ring

end ToppingModelDepolarisationOfAnAdatom
